import Mathlib

/-!
# Ge segregation into a growing Si cap: two-site exchange and randomly mixed layers

A Si cap grows on Ge in complete monolayers. Ge and Si exchange only between the surface and subsurface layers, without memory or desorption. The constant rates are p1 (Ge moving up) and p2 (Ge moving down), and t is the time since the latest layer arrived. For one Ge atom on two sites, starting below, Rsym is the probability of being on top at time t. When t equals the monolayer growth time, this is the probability of being carried into the next round of exchange.

For randomly mixed layers, th is the sum of the two layers' Ge fractions, constant between arrivals, and f is the share of this Ge on top. The surface fraction is thus th·f and the subsurface fraction th·(1 − f). The symbol aa stands for (p1 − p2)·th, the coefficient of −f(1 − f) in df/dt.
-/

open Real

namespace GeSegregationIntoAGrowingSi

/-- For positive rates and t > 0, the probability Rsym = p1/(p1 + p2)·[1 − exp(−(p1 + p2)t)] of finding the Ge atom on top has time derivative p1(1 − Rsym) − p2·Rsym, the gain by upward exchange minus the loss by downward exchange. -/
theorem two_site_probability_satisfies_rate_equation (p1 p2 t Rsym : ℝ) (hp1 : 0 < p1) (hp2 : 0 < p2) (ht : 0 < t)
    (eRsym : Rsym = p1 / (p1 + p2) * (1 - exp ((-(p1 + p2)) * t))) :
    deriv (fun t ↦ p1 / (p1 + p2) * (1 - exp ((-(p1 + p2)) * t))) t = p1 * (1 - Rsym) - p2 * Rsym := by
  subst eRsym
  have hder : HasDerivAt (fun t ↦ p1 / (p1 + p2) * (1 - exp ((-(p1 + p2)) * t))) _ t :=
    (((hasDerivAt_id' _).const_mul (-(p1 + p2))).exp.const_sub 1).const_mul (p1 / (p1 + p2))
  rw [hder.deriv]
  field_simp
  ring

/-- The two-site expression for the probability of finding the Ge atom on top is zero at t = 0, when the atom has just been covered. -/
theorem two_site_probability_vanishes_initially (p1 p2 : ℝ) (hp1 : 0 < p1) (hp2 : 0 < p2) :
    p1 / (p1 + p2) * (1 - exp ((-(p1 + p2)) * 0)) = 0 := by
  norm_num

/-- For positive rates and t > 0, the derivative of the two-site probability with respect to the exchange time t is p1·exp(−(p1 + p2)t). -/
theorem two_site_probability_derivative_is_exponential (p1 p2 t : ℝ) (hp1 : 0 < p1) (hp2 : 0 < p2) (ht : 0 < t) :
    deriv (fun t ↦ p1 / (p1 + p2) * (1 - exp ((-(p1 + p2)) * t))) t = p1 * exp ((-(p1 + p2)) * t) := by
  have hder : HasDerivAt (fun t ↦ p1 / (p1 + p2) * (1 - exp ((-(p1 + p2)) * t))) _ t :=
    (((hasDerivAt_id' _).const_mul (-(p1 + p2))).exp.const_sub 1).const_mul (p1 / (p1 + p2))
  rw [hder.deriv]
  field_simp

/-- For randomly mixed layers with subsurface Ge fraction u = th·(1 − f) and surface Ge fraction s = th·f, the net upward exchange rate p1·u(1 − s) − p2·s(1 − u), divided by th, equals p1 − (p1 + p2)f − (p1 − p2)·th·f(1 − f). -/
theorem mixed_layer_exchange_rate_in_terms_of_surface_share (p1 p2 f th : ℝ) (hp1 : 0 < p1) (hp2 : 0 < p2) (hf : 0 < f) (hth : 0 < th) :
    (p1 * th * (1 - f) * (1 - th * f) - p2 * th * f * (1 - th * (1 - f))) / th = p1 - (p1 + p2) * f - (p1 - p2) * th * f * (1 - f) := by
  field_simp
  ring

/-- With Γ = p1 + p2 and g = √[(Γ + aa)² − 4·aa·p1], the expression 2·p1·[1 − exp(−gt)] / [(Γ + aa + g) − (Γ + aa − g)·exp(−gt)] for the share of Ge on top is zero at t = 0, where its denominator is assumed to be nonzero. -/
theorem mixed_layer_surface_share_vanishes_initially (p1 p2 aa : ℝ) (hp1 : 0 < p1) (hp2 : 0 < p2) (haa : 0 < aa)
    (hne : p1 + p2 + aa + √((p1 + p2 + aa) ^ 2 - 4 * aa * p1) - (p1 + p2 + aa - √((p1 + p2 + aa) ^ 2 - 4 * aa * p1)) * exp ((-√((p1 + p2 + aa) ^ 2 - 4 * aa * p1)) * 0) ≠ 0) :
    2 * p1 * (1 - exp ((-√((p1 + p2 + aa) ^ 2 - 4 * aa * p1)) * 0)) / (p1 + p2 + aa + √((p1 + p2 + aa) ^ 2 - 4 * aa * p1) - (p1 + p2 + aa - √((p1 + p2 + aa) ^ 2 - 4 * aa * p1)) * exp ((-√((p1 + p2 + aa) ^ 2 - 4 * aa * p1)) * 0)) = 0 := by
  norm_num

end GeSegregationIntoAGrowingSi
